import Mathlib

/-!
# Current gain from higher hole mobility in a SiGe fin transistor with series resistance

Strain multiplies the hole mobility in the channel of a p-channel SiGe fin transistor by a factor m, where m = 1 is the unstrained state. Rc is the channel resistance without strain, and Rx is the total series resistance of source and drain. All resistances are ohmic. The drain bias, the channel length, the hole density (uniform along the channel) and Rx do not change with strain, so the channel resistance becomes Rc / m. The ratio of the current at mobility factor m to the unstrained current is then (Rc + Rx) / (Rc / m + Rx).
-/

open Real

namespace CurrentGainFromHigherHoleMobility

/-- The logarithmic sensitivity of the current ratio to the mobility factor, d ln(ratio)/d ln m, equals the channel's share of the total resistance at that m. -/
theorem log_sensitivity_eq_channel_resistance_share (m Rc Rx : ℝ) (hm : 0 < m) (hRc : 0 < Rc) (hRx : 0 < Rx) :
    m * deriv (fun m ↦ log ((Rc + Rx) / (Rc / m + Rx))) m = Rc / m / (Rc / m + Rx) := by
  have hder : HasDerivAt (fun m ↦ log ((Rc + Rx) / (Rc / m + Rx))) _ m :=
    ((hasDerivAt_const _ (Rc + Rx)).fun_div (((hasDerivAt_const _ Rc).fun_div (hasDerivAt_id' _) (by positivity)).add_const Rx) (by positivity)).log (by positivity)
  rw [hder.deriv]
  field_simp
  ring

/-- At m = 1, the slope of the current ratio against the mobility factor equals the channel's share of the total resistance without strain. -/
theorem initial_slope_of_current_ratio (Rc Rx : ℝ) (hRc : 0 < Rc) (hRx : 0 < Rx) :
    deriv (fun m ↦ (Rc + Rx) / (Rc / m + Rx)) 1 = Rc / (Rc + Rx) := by
  have hder : HasDerivAt (fun m ↦ (Rc + Rx) / (Rc / m + Rx)) _ 1 :=
    (hasDerivAt_const _ (Rc + Rx)).fun_div (((hasDerivAt_const _ Rc).fun_div (hasDerivAt_id' _) (by positivity)).add_const Rx) (by positivity)
  rw [hder.deriv]
  field_simp
  ring

/-- At any positive mobility factor m, the derivative of the current ratio with respect to m is Rc (Rc + Rx) / (Rc + m Rx)². -/
theorem slope_of_current_ratio (m Rc Rx : ℝ) (hm : 0 < m) (hRc : 0 < Rc) (hRx : 0 < Rx) :
    deriv (fun m ↦ (Rc + Rx) / (Rc / m + Rx)) m = Rc * (Rc + Rx) / (Rc + m * Rx) ^ 2 := by
  have hder : HasDerivAt (fun m ↦ (Rc + Rx) / (Rc / m + Rx)) _ m :=
    (hasDerivAt_const _ (Rc + Rx)).fun_div (((hasDerivAt_const _ Rc).fun_div (hasDerivAt_id' _) (by positivity)).add_const Rx) (by positivity)
  rw [hder.deriv]
  field_simp
  ring

end CurrentGainFromHigherHoleMobility
